import Mathlib

/-!
# Growth and nucleation barrier of voids in a cooling silicon crystal

Excess vacancies in a silicon crystal gather into spherical voids. A void of negligible initial radius grows by quasi-steady diffusion, with zero vacancy concentration at its surface. Its age is tt, cc is the constant total vacancy concentration, and dd is the effective diffusivity (free fraction f of the vacancies times the diffusivity of free ones). The atomic number density is rr; each absorbed vacancy adds the volume 1/rr.

For nucleation, gg is the constant surface energy per area and aa the free energy released per vacancy joining a void. At temperature Tt, the equilibrium concentration of free vacancies is C₀·exp(−ww/Tt), where ww is the formation energy divided by Boltzmann's constant k. With total concentration C, lc = ln(f·C/C₀), so lc + ww/Tt is the logarithm of the supersaturation. The barrier divided by k·Tt is gs, with Bb = 16π·gg³/(3·rr²·k³).
-/

open Real

namespace GrowthAndNucleationBarrierOfVoids

/-- The void radius √(2·dd·cc·tt/rr), multiplied by its derivative with respect to the age tt, equals dd·cc/rr. -/
theorem void_radius_satisfies_diffusion_growth_law (tt dd cc rr : ℝ) (htt : 0 < tt) (hdd : 0 < dd) (hcc : 0 < cc) (hrr : 0 < rr) :
    √(2 * dd * cc * tt / rr) * deriv (fun tt ↦ √(2 * dd * cc * tt / rr)) tt = dd * cc / rr := by
  have hder : HasDerivAt (fun tt ↦ √(2 * dd * cc * tt / rr)) _ tt :=
    (((hasDerivAt_id' _).const_mul (2 * dd * cc)).div_const rr).sqrt (by positivity)
  rw [hder.deriv]
  field_simp

/-- At the radius 2·gg/(rr·aa), the surface energy of a void minus the free energy released by its vacancies equals 16π·gg³/(3·rr²·aa²). -/
theorem void_formation_work_at_critical_radius (rr aa gg : ℝ) (hrr : 0 < rr) (haa : 0 < aa) (hgg : 0 < gg) :
    4 * π * gg * (2 * gg / (rr * aa)) ^ 2 - 4 * π * rr * (2 * gg / (rr * aa)) ^ 3 * aa / 3 = 16 * π * gg ^ 3 / (3 * rr ^ 2 * aa ^ 2) := by
  field_simp
  ring

/-- For positive lc and fixed temperature, the reduced barrier has a derivative with respect to lc whose negative equals twice the barrier gs divided by the logarithm of the supersaturation. -/
theorem reduced_barrier_sensitivity_to_log_concentration (Bb lc ww Tt gs : ℝ) (hBb : 0 < Bb) (hlc : 0 < lc) (hww : 0 < ww) (hTt : 0 < Tt)
    (egs : gs = Bb / (Tt ^ 3 * (lc + ww / Tt) ^ 2)) :
    -deriv (fun lc ↦ Bb / (Tt ^ 3 * (lc + ww / Tt) ^ 2)) lc = 2 * gs / (lc + ww / Tt) := by
  subst egs
  have hder : HasDerivAt (fun lc ↦ Bb / (Tt ^ 3 * (lc + ww / Tt) ^ 2)) _ lc :=
    (hasDerivAt_const _ Bb).fun_div ((((hasDerivAt_id' _).add_const (ww / Tt)).fun_pow 2).const_mul (Tt ^ 3)) (by positivity)
  rw [hder.deriv]
  grind

end GrowthAndNucleationBarrierOfVoids
